import Mathlib

/-!
# Counting the spin states of three spin-1 nuclei by permutation symmetry

Three identical spin-1 nuclei have 27 spin functions, classified by the species A₁, E and A₂ of the permutation group S₃. Let I_z be the total spin projection in units of ħ, with eigenvalues M, and q > 0 a counting variable. In the trace of a permutation operator times q^(I_z), a cycle of length 1, 2 or 3 contributes the factor p1 = q + 1 + 1/q, p2 = q² + 1 + 1/q² or p3 = q³ + 1 + 1/q³, respectively.

In the generating function Z of a species, the coefficient of q^M counts the copies of that species with projection M (an E pair counts once). Character orthogonality gives Z(A₁) = (p1³ + 3·p1·p2 + 2·p3)/6, Z(E) = (p1³ − p3)/3 and Z(A₂) = (p1³ − 3·p1·p2 + 2·p3)/6. These expressions are taken as given; the theorems expand them in powers of q.
-/

open Real

namespace CountingTheSpinStatesOfThree

/-- The trace p1³ belonging to the identity permutation has the coefficients 1, 3, 6, 7, 6, 3, 1 at the powers q^M with M = 3, …, −3. -/
theorem identity_trace_expansion (q p1 : ℝ) (hq : 0 < q) (ep1 : p1 = q + 1 + 1 / q) :
    p1 ^ 3 = q ^ 3 + 3 * q ^ 2 + 6 * q + 7 + 6 / q + 3 / q ^ 2 + 1 / q ^ 3 := by
  subst ep1
  field_simp
  ring

/-- The trace p1·p2 belonging to the exchange of two nuclei has the coefficients 1, 1, 2, 1, 2, 1, 1 at the powers q^M with M = 3, …, −3. -/
theorem transposition_trace_expansion (q p1 p2 : ℝ) (hq : 0 < q) (ep1 : p1 = q + 1 + 1 / q) (ep2 : p2 = q ^ 2 + 1 + 1 / q ^ 2) :
    p1 * p2 = q ^ 3 + q ^ 2 + 2 * q + 1 + 2 / q + 1 / q ^ 2 + 1 / q ^ 3 := by
  subst ep2 ep1
  field_simp
  ring

/-- The generating function of the symmetric species A₁ has the coefficients 1, 1, 2, 2, 2, 1, 1 at the powers q^M with M = 3, …, −3. -/
theorem a1_generating_function_expansion (q p1 p2 p3 : ℝ) (hq : 0 < q) (ep1 : p1 = q + 1 + 1 / q)
    (ep2 : p2 = q ^ 2 + 1 + 1 / q ^ 2) (ep3 : p3 = q ^ 3 + 1 + 1 / q ^ 3) :
    (p1 ^ 3 + 3 * p1 * p2 + 2 * p3) / 6 = q ^ 3 + q ^ 2 + 2 * q + 2 + 2 / q + 1 / q ^ 2 + 1 / q ^ 3 := by
  subst ep3 ep2 ep1
  field_simp
  ring

/-- The generating function of the species E has the coefficients 1, 2, 2, 2, 1 at the powers q^M with M = 2, …, −2, and no other terms. -/
theorem e_generating_function_expansion (q p1 p3 : ℝ) (hq : 0 < q) (ep1 : p1 = q + 1 + 1 / q) (ep3 : p3 = q ^ 3 + 1 + 1 / q ^ 3) :
    (p1 ^ 3 - p3) / 3 = q ^ 2 + 2 * q + 2 + 2 / q + 1 / q ^ 2 := by
  subst ep3 ep1
  field_simp
  ring

/-- The generating function of the antisymmetric species A₂ equals 1, corresponding to a single state with M = 0. -/
theorem a2_generating_function_eq_one (q p1 p2 p3 : ℝ) (hq : 0 < q) (ep1 : p1 = q + 1 + 1 / q)
    (ep2 : p2 = q ^ 2 + 1 + 1 / q ^ 2) (ep3 : p3 = q ^ 3 + 1 + 1 / q ^ 3) :
    (p1 ^ 3 - 3 * p1 * p2 + 2 * p3) / 6 = 1 := by
  subst ep3 ep2 ep1
  field_simp
  ring

end CountingTheSpinStatesOfThree
